import Mathlib

/-!
# Chlorine and hydrogen balances of a chlorosilane gas over solid silicon

An ideal gas of H₂, HCl, SiCl₂ and SiH₄₋ₙClₙ (n = 0,…,4) is in equilibrium with pure solid silicon at fixed volume and temperature. Atom contents are expressed as sums of partial pressures weighted by atoms per molecule. In both theorems, y is the HCl partial pressure.

In the first theorem, w is the H₂ partial pressure, and q1,…,q4 and qd are equilibrium constants. Mass action is assumed: SiH₄₋ₙClₙ has partial pressure qn·yⁿ·w²⁻ⁿ, and SiCl₂ has qd·y²/w.

In the second theorem, q0, q1, q2, q3, q4 and qd are instead the partial pressures of SiH₄, SiH₃Cl, SiH₂Cl₂, SiHCl₃, SiCl₄ and SiCl₂, respectively. For a sealed vessel charged with H₂ and SiH₂Cl₂, conservation of hydrogen and chlorine makes its left side equal to the equilibrium H₂ pressure minus the initial one.
-/

open Real

namespace ChlorineAndHydrogenBalancesOfA

/-- With the mass-action pressures inserted, the chlorine content of the gas is a quartic in the HCl pressure y. The coefficients of y, y², y³ and y⁴ are 1 + q1·w, 2·q2 + 2·qd/w, 3·q3/w and 4·q4/w². -/
theorem chlorine_content_is_quartic_in_hcl_pressure (y w q1 q2 q3 q4 qd : ℝ) (hy : 0 < y) (hw : 0 < w) (hq1 : 0 < q1) (hq2 : 0 < q2)
    (hq3 : 0 < q3) (hq4 : 0 < q4) (hqd : 0 < qd) :
    y + q1 * y * w + 2 * q2 * y ^ 2 + 3 * q3 * y ^ 3 / w + 4 * q4 * y ^ 4 / w ^ 2 + 2 * qd * y ^ 2 / w = (1 + q1 * w) * y + (2 * q2 + 2 * qd / w) * y ^ 2 + 3 * q3 / w * y ^ 3 + 4 * q4 / w ^ 2 * y ^ 4 := by
  ring

/-- Half the difference between the chlorine content of the gas and its hydrogen content outside H₂ equals the combination of partial pressures qd + q3 + 2·q4 − q1 − 2·q0. The contributions of HCl and SiH₂Cl₂ cancel. -/
theorem half_difference_of_chlorine_and_hydrogen_outside_h2 (y q0 q1 q2 q3 q4 qd : ℝ) (hy : 0 < y) (hq0 : 0 < q0) (hq1 : 0 < q1) (hq2 : 0 < q2)
    (hq3 : 0 < q3) (hq4 : 0 < q4) (hqd : 0 < qd) :
    (y + q1 + 2 * q2 + 3 * q3 + 4 * q4 + 2 * qd - (y + 4 * q0 + 3 * q1 + 2 * q2 + q3)) / 2 = qd + q3 + 2 * q4 - q1 - 2 * q0 := by
  ring

end ChlorineAndHydrogenBalancesOfA
